import Mathlib

/-!
# Longitudinal polarisation of electrons after Coulomb scattering: dependence on angle and energy

Electrons of mass m and total energy E scatter once off a fixed, unscreened point nucleus, treated in first Born approximation with Dirac spinors (ħ = c = 1). Longitudinal polarisation is the mean of σ·n, with σ the Pauli matrices and n the direction of flight. In this model the longitudinal polarisation after scattering is

P′ = Pp·(cos th + rs)/(1 + rs·cos th),

which is taken as the premise here. Pp is the initial longitudinal polarisation, th is the scattering angle in radians, and rs = (E² − m²)/(E² + m²) is a dimensionless measure of the beam energy. Cs is the cosine of a fixed scattering angle, at which P′/Pp = (Cs + rs)/(1 + rs·Cs). The theorems compute two derivatives used to propagate errors when beam energy and initial polarisation are inferred from measured values of P′.
-/

open Real

namespace LongitudinalPolarisationOfElectronsAfterCoulomb

/-- For positive th, Pp and rs with 1 + rs·cos th ≠ 0, the derivative of the final longitudinal polarisation P′ with respect to the scattering angle th, at fixed Pp and rs, is −Pp·(1 − rs²)·sin th/(1 + rs·cos th)². -/
theorem final_polarisation_deriv_angle (th Pp rs : ℝ) (hth : 0 < th) (hPp : 0 < Pp) (hrs : 0 < rs) (hne : 1 + rs * cos th ≠ 0)
    (hne1 : (1 + rs * cos th) ^ 2 ≠ 0) :
    deriv (fun th ↦ Pp * (cos th + rs) / (1 + rs * cos th)) th = (-Pp) * (1 - rs ^ 2) * sin th / (1 + rs * cos th) ^ 2 := by
  have hder : HasDerivAt (fun th ↦ Pp * (cos th + rs) / (1 + rs * cos th)) _ th :=
    (((hasDerivAt_id' _).cos.add_const rs).const_mul Pp).fun_div (((hasDerivAt_id' _).cos.const_mul rs).const_add 1) hne
  rw [hder.deriv]
  ring

/-- For rs > 0 and a fixed scattering angle with cosine Cs > 0, rs times the derivative of ln(P′/Pp) with respect to the energy parameter rs equals rs·(1 − Cs²)/((Cs + rs)·(1 + rs·Cs)). -/
theorem polarisation_ratio_log_deriv_energy_parameter (rs Cs : ℝ) (hrs : 0 < rs) (hCs : 0 < Cs) :
    rs * deriv (fun rs ↦ log ((Cs + rs) / (1 + rs * Cs))) rs = rs * (1 - Cs ^ 2) / ((Cs + rs) * (1 + rs * Cs)) := by
  have hder : HasDerivAt (fun rs ↦ log ((Cs + rs) / (1 + rs * Cs))) _ rs :=
    (((hasDerivAt_id' _).const_add Cs).fun_div (((hasDerivAt_id' _).mul_const Cs).const_add 1) (by positivity)).log (by positivity)
  rw [hder.deriv]
  field_simp
  ring

end LongitudinalPolarisationOfElectronsAfterCoulomb
